import Mathlib

/-!
# Critical voltage of a gated magnetic dot and error propagation for its parameters

A circular magnetic dot (diameter Ds, area As = πDs²/4, moment per area ms) is treated as one rigid moment at angle th to the film normal, with anisotropy energy As·Ks·sin²(th), in an in-plane flux density Bx. A gate voltage V across a dielectric of thickness ds is assumed to lower the anisotropy energy per area linearly, Ks = K₀ − fX·V/ds, leaving ms unchanged. The anisotropy field 2Ks/ms is then bs − ss·V, with intercept bs and slope −ss. With thermal energy kT, the zero-bias thermal stability factor is fD = As·K₀/kT = bs·ms·As/(2kT). The voltage-controlled anisotropy coefficient is fX = ss·ms·ds/2. The barrier As·Ks vanishes at the critical voltage fD·kT·ds/(fX·As). The relative standard errors of bs, ss, ms, Ds and ds are e1, e2, e3, e4 and e5, respectively. Errors are assumed independent and propagated to first order.
-/

open Real

namespace CriticalVoltageOfAGatedMagnetic

/-- The derivative of the dot's energy As·Ks·sin²(th) − ms·As·Bx·sin(th) with respect to the angle th is As·cos(th)·(2·Ks·sin(th) − ms·Bx). -/
theorem energy_slope_in_in_plane_field (th Ks As ms Bx : ℝ) (hth : 0 < th) (hKs : 0 < Ks) (hAs : 0 < As) (hms : 0 < ms)
    (hBx : 0 < Bx) :
    deriv (fun th ↦ As * Ks * (sin th) ^ 2 - ms * As * Bx * sin th) th = As * cos th * (2 * Ks * sin th - ms * Bx) := by
  have hder : HasDerivAt (fun th ↦ As * Ks * (sin th) ^ 2 - ms * As * Bx * sin th) _ th :=
    (((hasDerivAt_id' _).sin.fun_pow 2).const_mul (As * Ks)).fun_sub ((hasDerivAt_id' _).sin.const_mul (ms * As * Bx))
  rw [hder.deriv]
  ring

/-- With the stability factor fD and the anisotropy coefficient fX expressed through bs and ss, the critical voltage fD·kT·ds/(fX·πDs²/4) equals bs/ss, the intercept of the anisotropy field divided by the magnitude of its slope. -/
theorem critical_voltage_eq_intercept_div_slope_magnitude (ds kT ms bs ss Ds fD fX : ℝ) (hds : 0 < ds) (hkT : 0 < kT) (hms : 0 < ms) (hbs : 0 < bs)
    (hss : 0 < ss) (hDs : 0 < Ds) (efD : fD = bs * ms * (π * Ds ^ 2 / 4) / (2 * kT))
    (efX : fX = ss * ms * ds / 2) :
    fD * kT * ds / (fX * π * Ds ^ 2 / 4) = bs / ss := by
  subst efX efD
  field_simp

/-- For the stability factor bs·ms·(πDs²/4)/(2kT), the relative errors of bs, ms and Ds, each multiplied by the factor's logarithmic sensitivity ∂ln(fD)/∂ln(x) to that input x, have squares that sum to e1² + e3² + 4·e4². -/
theorem stability_factor_first_order_relative_variance (kT ms bs Ds e1 e3 e4 : ℝ) (hkT : 0 < kT) (hms : 0 < ms) (hbs : 0 < bs) (hDs : 0 < Ds)
    (he1 : 0 < e1) (he3 : 0 < e3) (he4 : 0 < e4) :
    (bs * deriv (fun bs ↦ log (bs * ms * (π * Ds ^ 2 / 4) / (2 * kT))) bs * e1) ^ 2 + (ms * deriv (fun ms ↦ log (bs * ms * (π * Ds ^ 2 / 4) / (2 * kT))) ms * e3) ^ 2 + (Ds * deriv (fun Ds ↦ log (bs * ms * (π * Ds ^ 2 / 4) / (2 * kT))) Ds * e4) ^ 2 = e1 ^ 2 + e3 ^ 2 + 4 * e4 ^ 2 := by
  have hder1 : HasDerivAt (fun bs ↦ log (bs * ms * (π * Ds ^ 2 / 4) / (2 * kT))) _ bs :=
    ((((hasDerivAt_id' _).mul_const ms).mul_const (π * Ds ^ 2 / 4)).div_const (2 * kT)).log (by positivity)
  have hder2 : HasDerivAt (fun ms ↦ log (bs * ms * (π * Ds ^ 2 / 4) / (2 * kT))) _ ms :=
    ((((hasDerivAt_id' _).const_mul bs).mul_const (π * Ds ^ 2 / 4)).div_const (2 * kT)).log (by positivity)
  have hder3 : HasDerivAt (fun Ds ↦ log (bs * ms * (π * Ds ^ 2 / 4) / (2 * kT))) _ Ds :=
    ((((((hasDerivAt_id' _).fun_pow 2).const_mul π).div_const 4).const_mul (bs * ms)).div_const (2 * kT)).log (by positivity)
  rw [hder1.deriv, hder2.deriv, hder3.deriv]
  field_simp
  ring

/-- For the voltage-controlled anisotropy coefficient ss·ms·ds/2, the relative errors of ss, ms and ds, each multiplied by the coefficient's logarithmic sensitivity ∂ln(fX)/∂ln(x) to that input x, have squares that sum to e2² + e3² + e5². -/
theorem anisotropy_coefficient_first_order_relative_variance (ds ms ss e2 e3 e5 : ℝ) (hds : 0 < ds) (hms : 0 < ms) (hss : 0 < ss) (he2 : 0 < e2)
    (he3 : 0 < e3) (he5 : 0 < e5) :
    (ss * deriv (fun ss ↦ log (ss * ms * ds / 2)) ss * e2) ^ 2 + (ms * deriv (fun ms ↦ log (ss * ms * ds / 2)) ms * e3) ^ 2 + (ds * deriv (fun ds ↦ log (ss * ms * ds / 2)) ds * e5) ^ 2 = e2 ^ 2 + e3 ^ 2 + e5 ^ 2 := by
  have hder1 : HasDerivAt (fun ss ↦ log (ss * ms * ds / 2)) _ ss :=
    ((((hasDerivAt_id' _).mul_const ms).mul_const ds).div_const 2).log (by positivity)
  have hder2 : HasDerivAt (fun ms ↦ log (ss * ms * ds / 2)) _ ms :=
    ((((hasDerivAt_id' _).const_mul ss).mul_const ds).div_const 2).log (by positivity)
  have hder3 : HasDerivAt (fun ds ↦ log (ss * ms * ds / 2)) _ ds :=
    (((hasDerivAt_id' _).const_mul (ss * ms)).div_const 2).log (by positivity)
  rw [hder1.deriv, hder2.deriv, hder3.deriv]
  field_simp

end CriticalVoltageOfAGatedMagnetic
